import Mathlib

/-!
# Logarithmic sensitivities in the calibration of an intracavity laser particle counter

A laser counter detects single particles above the light scattered by an ideal carrier gas. The irradiance is steady and uniform in the viewed volume V. Particles and molecules scatter as isotropic induced dipoles with the same photon-counting probability, and mean molecular intensities add.

Calibration spheres of diameter yd, much smaller than the wavelength λ, have Rayleigh cross-section yC·yd⁶, where yC = 2π⁵K²/(3λ⁴), K = (m² − 1)/(m² + 2), and m is their real refractive index. Their mean net signal, in counts per gate, is yS. The gas has number density yn and molecular cross-section ys; yB is its mean background in counts per gate, excluding stray light.

The detected fluence (counts per gate per unit cross-section) is inferred as F = yS/(yC·yd⁶), and the volume as V = yB/(F·yn·ys). All variables are positive; each derivative holds the other variables fixed.
-/

open Real

namespace LogarithmicSensitivitiesInTheCalibrationOf

/-- The logarithmic sensitivity of the inferred fluence F to the calibration sphere diameter is yd·∂(ln F)/∂yd = −6. -/
theorem fluence_log_sensitivity_to_diameter_eq_neg_six (yd yC yS : ℝ) (hyd : 0 < yd) (hyC : 0 < yC) (hyS : 0 < yS) :
    yd * deriv (fun yd ↦ log (yS / (yC * yd ^ 6))) yd = -6 := by
  have hder : HasDerivAt (fun yd ↦ log (yS / (yC * yd ^ 6))) _ yd :=
    ((hasDerivAt_const _ yS).fun_div (((hasDerivAt_id' _).fun_pow 6).const_mul yC) (by positivity)).log (by positivity)
  rw [hder.deriv]
  field_simp
  ring

/-- The logarithmic sensitivity of the inferred viewed volume V to the calibration sphere diameter is yd·∂(ln V)/∂yd = 6. -/
theorem volume_log_sensitivity_to_diameter_eq_six (yd yC yn ys yB yS : ℝ) (hyd : 0 < yd) (hyC : 0 < yC) (hyn : 0 < yn) (hys : 0 < ys)
    (hyB : 0 < yB) (hyS : 0 < yS) :
    yd * deriv (fun yd ↦ log (yB / (yS / (yC * yd ^ 6) * yn * ys))) yd = 6 := by
  have hder : HasDerivAt (fun yd ↦ log (yB / (yS / (yC * yd ^ 6) * yn * ys))) _ yd :=
    ((hasDerivAt_const _ yB).fun_div ((((hasDerivAt_const _ yS).fun_div (((hasDerivAt_id' _).fun_pow 6).const_mul yC) (by positivity)).mul_const yn).mul_const ys) (by positivity)).log (by positivity)
  rw [hder.deriv]
  field_simp
  ring

/-- The logarithmic sensitivity of the inferred viewed volume V to the mean net signal of the calibration spheres is yS·∂(ln V)/∂yS = −1. -/
theorem volume_log_sensitivity_to_signal_eq_neg_one (yd yC yn ys yB yS : ℝ) (hyd : 0 < yd) (hyC : 0 < yC) (hyn : 0 < yn) (hys : 0 < ys)
    (hyB : 0 < yB) (hyS : 0 < yS) :
    yS * deriv (fun yS ↦ log (yB / (yS / (yC * yd ^ 6) * yn * ys))) yS = -1 := by
  have hder : HasDerivAt (fun yS ↦ log (yB / (yS / (yC * yd ^ 6) * yn * ys))) _ yS :=
    ((hasDerivAt_const _ yB).fun_div ((((hasDerivAt_id' _).div_const (yC * yd ^ 6)).mul_const yn).mul_const ys) (by positivity)).log (by positivity)
  rw [hder.deriv]
  field_simp
  ring

end LogarithmicSensitivitiesInTheCalibrationOf
